import Mathlib

/-!
# End conditions for a pillar pulled from a lined hole

An elastic pillar is pulled out of a blind hole whose rigid, fixed wall carries a thin soft lining. Part of the sidewall has debonded; the rest still adheres to the lining, which deforms in simple shear. Cross-sections of the pillar stay plane, its lateral contraction is neglected, and the blind end carries no load.

Y is the Young's modulus of the pillar, d its diameter, G the shear modulus of the lining, t the lining thickness, s the tensile stress applied to the pillar, and b the length still bonded. The coordinate x runs from the debond front (x = 0) to the blind end (x = b). The function of x being differentiated is the axial displacement of the pillar, positive out of the hole, so the axial stress is −Y times its derivative in x. The length √(Y·d·t/(4·G)) sets the scale over which the displacement varies.
-/

open Real

namespace EndConditionsForAPillarPulled

/-- The derivative of the displacement with respect to x vanishes at the blind end, x = b. The pillar is therefore free of axial stress there. -/
theorem axial_strain_zero_at_blind_end (Y G d t s b : ℝ) (hY : 0 < Y) (hG : 0 < G) (hd : 0 < d) (ht : 0 < t) (hs : 0 < s)
    (hb : 0 < b) :
    deriv (fun x ↦ s * √(Y * d * t / (4 * G)) / Y * cosh ((b - x) / √(Y * d * t / (4 * G))) / sinh (b / √(Y * d * t / (4 * G)))) b = 0 := by
  have hder : HasDerivAt (fun x ↦ s * √(Y * d * t / (4 * G)) / Y * cosh ((b - x) / √(Y * d * t / (4 * G))) / sinh (b / √(Y * d * t / (4 * G)))) _ b :=
    ((((hasDerivAt_id' _).const_sub b).div_const (√(Y * d * t / (4 * G)))).cosh.const_mul (s * √(Y * d * t / (4 * G)) / Y)).div_const (sinh (b / √(Y * d * t / (4 * G))))
  rw [hder.deriv]
  norm_num

/-- At the debond front, x = 0, the axial stress obtained from the displacement equals the applied stress s. -/
theorem axial_stress_at_front_eq_applied_stress (Y G d t s b : ℝ) (hY : 0 < Y) (hG : 0 < G) (hd : 0 < d) (ht : 0 < t) (hs : 0 < s)
    (hb : 0 < b) :
    (-Y) * deriv (fun x ↦ s * √(Y * d * t / (4 * G)) / Y * cosh ((b - x) / √(Y * d * t / (4 * G))) / sinh (b / √(Y * d * t / (4 * G)))) 0 = s := by
  have hder : HasDerivAt (fun x ↦ s * √(Y * d * t / (4 * G)) / Y * cosh ((b - x) / √(Y * d * t / (4 * G))) / sinh (b / √(Y * d * t / (4 * G)))) _ 0 :=
    ((((hasDerivAt_id' _).const_sub b).div_const (√(Y * d * t / (4 * G)))).cosh.const_mul (s * √(Y * d * t / (4 * G)) / Y)).div_const (sinh (b / √(Y * d * t / (4 * G))))
  rw [hder.deriv]
  field_simp
  ring

end EndConditionsForAPillarPulled
